import Mathlib

/-!
# Bohart–Adams breakthrough in a plug-flow adsorbent bed

A fresh carbon bed takes up phosphine irreversibly at the rate ∂q/∂t = k·c·(q_b − q), where c is the gas concentration, q the loading and q_b the capacity per bed volume. The flow is plug flow without dispersion, at constant superficial velocity u, rate constant k and inlet concentration c₀.

The variable td = k·c₀·τ is dimensionless time, with τ counted from the gas's arrival at the depth considered. The variable na = k·q_b·z/u is the dimensionless initial capacity of a first slab reaching from the inlet to depth z; nb is the same quantity for a second slab behind it. At depth z, X1 is c/c₀ and Yf is the fraction of free sites, 1 − q/q_b. The theorems take these as given by the Bohart–Adams expressions X1 = exp(td)/(exp(td) + exp(na) − 1) and Yf = exp(na)/(exp(td) + exp(na) − 1).
-/

open Real

namespace BohartAdamsBreakthroughInAPlug

/-- The expression S = ln((exp(td) + exp(na) − 1)/exp(na)) for the dose entering the second slab has derivative X1 with respect to td, the relative concentration leaving the first slab. -/
theorem dose_time_derivative_eq_first_slab_outlet (td na X1 : ℝ) (htd : 0 < td) (hna : 0 < na) (hne : exp td + exp na - 1 ≠ 0)
    (eX1 : X1 = exp td / (exp td + exp na - 1)) :
    deriv (fun td ↦ log ((exp td + exp na - 1) / exp na)) td = X1 := by
  subst eX1
  have hder : HasDerivAt (fun td ↦ log ((exp td + exp na - 1) / exp na)) _ td :=
    ((((hasDerivAt_id' _).exp.add_const (exp na)).sub_const 1).div_const (exp na)).log (by positivity)
  rw [hder.deriv]
  field_simp

/-- The expression ln(1 + (exp(nb) − 1)·exp(−S)) for the second slab's dimensionless free capacity equals nb when the dose S is evaluated at time zero. -/
theorem second_slab_initial_free_capacity (na nb : ℝ) (hna : 0 < na) (hnb : 0 < nb) :
    log (1 + (exp nb - 1) * exp (-log ((exp 0 + exp na - 1) / exp na))) = nb := by
  norm_num

/-- At fixed time td, the derivative of the relative concentration X1 with respect to the dimensionless depth na is −X1·Yf. -/
theorem concentration_satisfies_local_mass_balance (td na X1 Yf : ℝ) (htd : 0 < td) (hna : 0 < na) (hne : exp td + exp na - 1 ≠ 0)
    (eX1 : X1 = exp td / (exp td + exp na - 1)) (eYf : Yf = exp na / (exp td + exp na - 1)) :
    deriv (fun na ↦ exp td / (exp td + exp na - 1)) na = (-X1) * Yf := by
  subst eYf eX1
  have hder : HasDerivAt (fun na ↦ exp td / (exp td + exp na - 1)) _ na :=
    (hasDerivAt_const _ (exp td)).fun_div (((hasDerivAt_id' _).exp.const_add (exp td)).sub_const 1) hne
  rw [hder.deriv]
  field_simp
  ring

/-- At fixed dimensionless depth na, the derivative of the free-site fraction Yf with respect to the time td is −X1·Yf. -/
theorem free_site_fraction_satisfies_uptake_law (td na X1 Yf : ℝ) (htd : 0 < td) (hna : 0 < na) (hne : exp td + exp na - 1 ≠ 0)
    (eX1 : X1 = exp td / (exp td + exp na - 1)) (eYf : Yf = exp na / (exp td + exp na - 1)) :
    deriv (fun td ↦ exp na / (exp td + exp na - 1)) td = (-X1) * Yf := by
  subst eYf eX1
  have hder : HasDerivAt (fun td ↦ exp na / (exp td + exp na - 1)) _ td :=
    (hasDerivAt_const _ (exp na)).fun_div (((hasDerivAt_id' _).exp.add_const (exp na)).sub_const 1) hne
  rw [hder.deriv]
  field_simp
  ring

end BohartAdamsBreakthroughInAPlug
